import Mathlib

/-!
# Two-phase equilibrium of a solvent with two solutes

Liquid and solid solutions of a solvent A with solutes B and C coexist near the melting temperature Tms of A. Ts is the temperature, and Hs is the molar enthalpy of fusion of A divided by the gas constant R, taken as constant.

Within one phase, xb and xc are the mole fractions of B and C, and wab, wac and wbc are the pair coefficients of the molar excess Gibbs energy over RT, wab·xA·xb + wac·xA·xc + wbc·xb·xc. q1 is the amount of A, and gA is the logarithm of its activity coefficient.

Between the phases, k1 and k2 are the solid-to-liquid mole fraction ratios of B and C, and X1 and c1 their liquid mole fractions. gs is the molar Gibbs energy of pure liquid A minus that of pure solid A, over RT. z1 is the overall mole fraction of B, and f the liquid mole fraction of the alloy.
-/

open Real

namespace TwoPhaseEquilibriumOfASolvent

/-- Differentiating the total excess Gibbs energy over RT with respect to the amount of solvent, at fixed amounts of both solutes, gives a logarithm of the solvent activity coefficient that is quadratic in the solute mole fractions. -/
theorem log_solvent_activity_coefficient_from_excess_gibbs_energy (wab wac wbc xb xc gA : ℝ) (hwab : 0 < wab) (hwac : 0 < wac) (hwbc : 0 < wbc)
    (hxb : 0 < xb) (hxc : 0 < xc) (hne : 1 - xb - xc + xb + xc ≠ 0)
    (egA : gA = deriv (fun q1 ↦ (wab * q1 * xb + wac * q1 * xc + wbc * xb * xc) / (q1 + xb + xc)) (1 - xb - xc)) :
    gA = wab * xb ^ 2 + wac * xc ^ 2 + (wab + wac - wbc) * xb * xc := by
  subst egA
  have hder : HasDerivAt (fun q1 ↦ (wab * q1 * xb + wac * q1 * xc + wbc * xb * xc) / (q1 + xb + xc)) _ (1 - xb - xc) :=
    (((((hasDerivAt_id' _).const_mul wab).mul_const xb).fun_add (((hasDerivAt_id' _).const_mul wac).mul_const xc)).add_const (wbc * xb * xc)).fun_div (((hasDerivAt_id' _).add_const xb).add_const xc) (by positivity)
  rw [hder.deriv]
  ring

/-- If the liquid mole fraction of B is given by the straight liquidus of an ideal solvent, the solvent mole fraction in the solid equals exp(gs) times that in the liquid. -/
theorem ideal_solvent_liquidus_satisfies_solvent_equilibrium (k1 k2 c1 gs X1 : ℝ) (hk1 : 0 < k1) (hk2 : 0 < k2) (hc1 : 0 < c1) (hgs : 0 < gs)
    (hne : exp gs - k1 ≠ 0) (eX1 : X1 = (exp gs - 1 - (exp gs - k2) * c1) / (exp gs - k1)) :
    1 - k1 * X1 - k2 * c1 = exp gs * (1 - X1 - c1) := by
  subst eX1
  field_simp
  ring

/-- The liquid-minus-solid difference in the mole fraction of B, written by the solute balance as (1 − k1)·z1/(k1 + f·(1 − k1)), has the derivative −(1 − k1)²·z1/(k1 + f·(1 − k1))² with respect to the liquid fraction f. -/
theorem deriv_solute_phase_difference_wrt_liquid_fraction (k1 z1 f : ℝ) (hk1 : 0 < k1) (hz1 : 0 < z1) (hf : 0 < f) (hne : k1 + f * (1 - k1) ≠ 0)
    (hne1 : (k1 + f * (1 - k1)) ^ 2 ≠ 0) :
    deriv (fun f ↦ (1 - k1) * z1 / (k1 + f * (1 - k1))) f = (-(1 - k1) ^ 2) * z1 / (k1 + f * (1 - k1)) ^ 2 := by
  have hder : HasDerivAt (fun f ↦ (1 - k1) * z1 / (k1 + f * (1 - k1))) _ f :=
    (hasDerivAt_const _ ((1 - k1) * z1)).fun_div (((hasDerivAt_id' _).mul_const (1 - k1)).const_add k1) hne
  rw [hder.deriv]
  ring

end TwoPhaseEquilibriumOfASolvent
